import Mathlib

/-!
# Magnetostatic potential and domain-wall scaling in a GdCo film

A thin GdCo film with perpendicular anisotropy holds a straight domain wall, m_z = tanh(x/Δ), much wider than the film is thick. Its in-plane magnetization makes the angle φ with the wall normal x. In a weak field B along x, below saturation, cos φ = c₀ + c₁B.

For the potential, the magnetization is along x and varies as cos(kx), with wave number k; w is the film thickness, z the height above the midplane, and the potential is divided by the magnetization amplitude.

Elsewhere, M is the net magnetization, th the film thickness and m0 the vacuum permeability. y is c₀, and Df the interfacial Dzyaloshinskii–Moriya (DMI) constant; only in the theorem on the wall width is y the slope c₁, Df the critical DMI constant times c₁, and Wf the width parameter Δ. M√y is the net magnetization at which the zero-field wall becomes fully Néel.
-/

open Real

namespace MagnetostaticPotentialAndDomainWallScaling

/-- At the upper face of the film, the inner and outer expressions for the magnetostatic potential have the same derivative with respect to z. -/
theorem potential_normal_derivative_continuous_at_upper_face (x k w : ℝ) (hx : 0 < x) (hk : 0 < k) (hw : 0 < w) :
    deriv (fun z ↦ sin (k * x) / k * (1 - exp ((-k) * w / 2) * cosh (k * z))) (w / 2) = deriv (fun z ↦ sin (k * x) / k * sinh (k * w / 2) * exp ((-k) * z)) (w / 2) := by
  have hder1 : HasDerivAt (fun z ↦ sin (k * x) / k * (1 - exp ((-k) * w / 2) * cosh (k * z))) _ (w / 2) :=
    ((((hasDerivAt_id' _).const_mul k).cosh.const_mul (exp ((-k) * w / 2))).const_sub 1).const_mul (sin (k * x) / k)
  have hder2 : HasDerivAt (fun z ↦ sin (k * x) / k * sinh (k * w / 2) * exp ((-k) * z)) _ (w / 2) :=
    ((hasDerivAt_id' _).const_mul (-k)).exp.const_mul (sin (k * x) / k * sinh (k * w / 2))
  rw [hder1.deriv, hder2.deriv]
  ring

/-- The derivative of the logarithm of the inferred DMI constant with respect to the logarithm of the net magnetization is 2, at fixed film thickness and intercept c₀. -/
theorem log_log_derivative_dmi_magnetization_eq_two (M th y m0 Df : ℝ) (hM : 0 < M) (hth : 0 < th) (hy : 0 < y) (hm0 : 0 < m0) (hne : Df ≠ 0)
    (eDf : Df = 2 * m0 * M ^ 2 * th * log 2 * y / π ^ 2) :
    M * deriv (fun M ↦ 2 * m0 * M ^ 2 * th * log 2 * y / π ^ 2) M / Df = 2 := by
  subst eDf
  have hder : HasDerivAt (fun M ↦ 2 * m0 * M ^ 2 * th * log 2 * y / π ^ 2) _ M :=
    ((((((hasDerivAt_id' _).fun_pow 2).const_mul (2 * m0)).mul_const th).mul_const (log 2)).mul_const y).div_const (π ^ 2)
  rw [hder.deriv]
  field_simp
  ring

/-- The derivative of the logarithm of the inferred DMI constant with respect to the logarithm of the film thickness is 1, at fixed net magnetization and intercept c₀. -/
theorem log_log_derivative_dmi_thickness_eq_one (M th y m0 Df : ℝ) (hM : 0 < M) (hth : 0 < th) (hy : 0 < y) (hm0 : 0 < m0) (hne : Df ≠ 0)
    (eDf : Df = 2 * m0 * M ^ 2 * th * log 2 * y / π ^ 2) :
    th * deriv (fun th ↦ 2 * m0 * M ^ 2 * th * log 2 * y / π ^ 2) th / Df = 1 := by
  subst eDf
  have hder : HasDerivAt (fun th ↦ 2 * m0 * M ^ 2 * th * log 2 * y / π ^ 2) _ th :=
    ((((hasDerivAt_id' _).const_mul (2 * m0 * M ^ 2)).mul_const (log 2)).mul_const y).div_const (π ^ 2)
  rw [hder.deriv]
  field_simp

/-- The derivative of the logarithm of the inferred wall width parameter with respect to the logarithm of the net magnetization is 1, at fixed film thickness and slope c₁. -/
theorem log_log_derivative_wall_width_magnetization_eq_one (M th y m0 Df Wf : ℝ) (hM : 0 < M) (hth : 0 < th) (hy : 0 < y) (hm0 : 0 < m0)
    (hne : Wf ≠ 0) (eDf : Df = 2 * m0 * M ^ 2 * th * log 2 * y / π ^ 2) (eWf : Wf = Df / M) :
    M * deriv (fun M ↦ 2 * m0 * M ^ 2 * th * log 2 * y / π ^ 2 / M) M / Wf = 1 := by
  subst eWf eDf
  have hder : HasDerivAt (fun M ↦ 2 * m0 * M ^ 2 * th * log 2 * y / π ^ 2 / M) _ M :=
    (((((((hasDerivAt_id' _).fun_pow 2).const_mul (2 * m0)).mul_const th).mul_const (log 2)).mul_const y).div_const (π ^ 2)).fun_div (hasDerivAt_id' _) (by positivity)
  rw [hder.deriv]
  field_simp
  ring

/-- The derivative of the logarithm of the threshold magnetization M√y with respect to the logarithm of the intercept c₀ is 1/2, at fixed net magnetization M. -/
theorem log_log_derivative_threshold_magnetization_intercept_eq_half (M y : ℝ) (hM : 0 < M) (hy : 0 < y) :
    y * deriv (fun y ↦ M * √y) y / (M * √y) = 1 / 2 := by
  have hder : HasDerivAt (fun y ↦ M * √y) _ y :=
    ((hasDerivAt_id' _).sqrt (by positivity)).const_mul M
  rw [hder.deriv]
  grind

end MagnetostaticPotentialAndDomainWallScaling
